import Mathlib

/-!
# Fringing-field potential under a transfer gate: end value and central field

Electrons cross a channel under a transfer gate of length L. The coordinate x runs from the photodiode end, x = −L/2, to the collecting end, x = L/2. The channel potential p is assumed to obey p″ = (p − p_g)/s², where p_g is the potential set by the gate and s is the decay length of the fringing field. The boundary conditions are p(∓L/2) = p_g ∓ V/2, so V is the end-to-end potential drop. The theorems take as given the profile

p(x) − p_g = (V/2)·sinh(x/s)/sinh(L/(2s)),

with s, L and V positive. Electrons drift towards higher p, and the magnitude of the electric field is E = dp/dx.
-/

open Real

namespace FringingFieldPotentialUnderATransfer

/-- At the collecting end, x = L/2, the profile gives p − p_g = V/2, as the boundary condition there requires. -/
theorem potential_at_collecting_end_is_half_drop_above_gate_potential (s L V : ℝ) (hs : 0 < s) (hL : 0 < L) (hV : 0 < V) :
    V / 2 * sinh (L / 2 / s) / sinh (L / (2 * s)) = V / 2 := by
  field_simp

/-- At the centre of the channel, x = 0, the field E = dp/dx equals V/(2s·sinh(L/(2s))). -/
theorem field_at_channel_centre (s L V : ℝ) (hs : 0 < s) (hL : 0 < L) (hV : 0 < V) :
    deriv (fun x ↦ V / 2 * sinh (x / s) / sinh (L / (2 * s))) 0 = V / (2 * s * sinh (L / (2 * s))) := by
  have hder : HasDerivAt (fun x ↦ V / 2 * sinh (x / s) / sinh (L / (2 * s))) _ 0 :=
    (((hasDerivAt_id' _).div_const s).sinh.const_mul (V / 2)).div_const (sinh (L / (2 * s)))
  rw [hder.deriv]
  simp
  ring

end FringingFieldPotentialUnderATransfer
